import Mathlib

/-!
# Optical path and elastic strain in compacted glass

Light has compacted a long cylindrical spot in a glass plate of refractive index n, standing in air of index 1. To first order, the path change is compared for a freely shrinking plate, with index following density by the Lorentz–Lorenz relation at constant polarisability. In the held spot, the surrounding glass extends far sideways and axial strain is zero. Both regions are isotropic and linearly elastic, with the same first Lamé constant la, shear modulus G and Poisson's ratio nu. The fractional density rise the spot would show if released is y. The distance from the axis is r, and the spot's radius is a. The inward displacement divided by r, uniform inside the spot, is called qs in the stress balance and q in the outside field, where the inward displacement is q a²/r.
-/

open Real

namespace OpticalPathAndElasticStrainIn

/-- For a freely shrinking plate, the path gain from the index rise minus the path loss from thinning, per unit thickness and unit fractional density rise, equals (n − 1)(n³ + n² + 2)/(6n). -/
theorem free_plate_path_change_factorization (n : ℝ) (hn : 0 < n) :
    (n ^ 2 - 1) * (n ^ 2 + 2) / (6 * n) - (n - 1) / 3 = (n - 1) * (n ^ 3 + n ^ 2 + 2) / (6 * n) := by
  field_simp
  ring

/-- With qs = y(1 + nu)/(6(1 − nu)), the radial stresses inside and outside the spot are equal at its rim. -/
theorem held_spot_radial_stress_balance (nu y G la qs : ℝ) (hnu : 0 < nu) (hy : 0 < y) (hG : 0 < G) (hne : 1 - 2 * nu ≠ 0)
    (hne1 : 6 * (1 - nu) ≠ 0) (ela : la = 2 * G * nu / (1 - 2 * nu))
    (eqs : qs = y * (1 + nu) / (6 * (1 - nu))) :
    la * (y - 2 * qs) + 2 * G * (y / 3 - qs) = 2 * G * qs := by
  subst eqs ela
  grind

/-- For the inward displacement q a²/r, the derivative with respect to r and the displacement divided by r add up to zero. The radial and hoop strains of this field therefore cancel. -/
theorem outside_radial_and_hoop_strains_cancel (r a q : ℝ) (hr : 0 < r) (ha : 0 < a) (hq : 0 < q) :
    deriv (fun r ↦ q * a ^ 2 / r) r + q * a ^ 2 / r ^ 2 = 0 := by
  have hder : HasDerivAt (fun r ↦ q * a ^ 2 / r) _ r :=
    (hasDerivAt_const _ (q * a ^ 2)).fun_div (hasDerivAt_id' _) (by positivity)
  rw [hder.deriv]
  ring

end OpticalPathAndElasticStrainIn
